import Mathlib

/-!
# Vertical cutoff of a charged particle in the Earth's dipole field

A positively charged particle moves in the equatorial plane of a static magnetic dipole centred on the Earth and arrives vertically. Its distance from the Earth's centre, divided by that of the arrival point, is u. The eastward component of its momentum, divided by the total momentum, is −κ(u − 1)/u², where κ is constant along the path and equals 4 at the cutoff rigidity.

For the field itself, r is the distance from the Earth's centre and th the polar angle measured from the north axis. The constant b is the field strength at the equator on the Earth's surface times the cube of the Earth's radius. The dipole's vector potential has only an eastward component, −b sin(th)/r², and the magnetic field is its curl.
-/

open Real

namespace VerticalCutoffOfAChargedParticle

/-- The westward momentum fraction divided by κ, (u − 1)/u², has the derivative (2 − u)/u³ with respect to u. -/
theorem deriv_westward_momentum_profile (u : ℝ) (hu : 0 < u) :
    deriv (fun u ↦ (u - 1) / u ^ 2) u = (2 - u) / u ^ 3 := by
  have hder : HasDerivAt (fun u ↦ (u - 1) / u ^ 2) _ u :=
    ((hasDerivAt_id' _).sub_const 1).fun_div ((hasDerivAt_id' _).fun_pow 2) (by positivity)
  rw [hder.deriv]
  field_simp
  ring

/-- At the cutoff rigidity, the squared radial momentum divided by the squared total momentum, 1 − 16(u − 1)²/u⁴, equals (u − 2)²(u² + 4u − 4)/u⁴. -/
theorem radial_momentum_sq_at_cutoff_factored (u : ℝ) (hu : 0 < u) :
    1 - 16 * (u - 1) ^ 2 / u ^ 4 = (u - 2) ^ 2 * (u ^ 2 + 4 * u - 4) / u ^ 4 := by
  field_simp
  ring

/-- Away from the dipole axis, the radial component of the curl of the vector potential is −2b cos(th)/r³. -/
theorem dipole_radial_field_from_potential (r b th : ℝ) (hr : 0 < r) (hb : 0 < b) (hth : 0 < th) (hne : r * sin th ≠ 0) :
    deriv (fun th ↦ sin th * ((-b) * sin th / r ^ 2)) th / (r * sin th) = (-2) * b * cos th / r ^ 3 := by
  have hder : HasDerivAt (fun th ↦ sin th * ((-b) * sin th / r ^ 2)) _ th :=
    (hasDerivAt_id' _).sin.fun_mul (((hasDerivAt_id' _).sin.const_mul (-b)).div_const (r ^ 2))
  rw [hder.deriv]
  grind

/-- The component of the curl of the vector potential in the direction of increasing th is −b sin(th)/r³. -/
theorem dipole_polar_field_from_potential (r b th : ℝ) (hr : 0 < r) (hb : 0 < b) (hth : 0 < th) :
    (-deriv (fun r ↦ r * ((-b) * sin th / r ^ 2)) r) / r = (-b) * sin th / r ^ 3 := by
  have hder : HasDerivAt (fun r ↦ r * ((-b) * sin th / r ^ 2)) _ r :=
    (hasDerivAt_id' _).fun_mul ((hasDerivAt_const _ ((-b) * sin th)).fun_div ((hasDerivAt_id' _).fun_pow 2) (by positivity))
  rw [hder.deriv]
  field_simp
  ring

end VerticalCutoffOfAChargedParticle
